import Mathlib

/-!
# Length of the arsenic doping tail in growing silicon: burial versus desorption

Silicon grows in layers of thickness u at constant rate g. After the arsenic source is shut off, surface arsenic desorbs with first-order rate constant k, and each closing layer buries a fraction p of it (0<p<1). Both k and p are independent of coverage and growth rate; buried arsenic stays in place. The concentration then decays exponentially with height. The theorems take its decay length, the tail length Lsym = 1/(w/u+k/g), as given, with w = −ln(1−p). The ratio of the burial length u/w to the desorption length g/k is xsym = k·u/(w·g).

In the theorem on zero burial fraction, q is the burial fraction and w instead means k·u/g, the growth time of one layer divided by the mean desorption time. There 1/(w−ln(1−q)) is the tail length in units of the layer thickness.
-/

open Real

namespace LengthOfTheArsenicDopingTail

/-- The tail length equals the burial length u/w divided by 1 + xsym. -/
theorem tail_length_eq_burial_length_div_one_add_ratio (u g k w Lsym xsym : ℝ) (hu : 0 < u) (hg : 0 < g) (hk : 0 < k) (hw : 0 < w)
    (eLsym : Lsym = 1 / (w / u + k / g)) (exsym : xsym = k * u / (w * g)) :
    Lsym = u / w / (1 + xsym) := by
  subst exsym eLsym
  field_simp

/-- The corrected burial-regime approximation (u/w)(1 − xsym) falls short of the tail length by the fraction xsym² of that length. -/
theorem burial_regime_approximation_relative_error (u g k w Lsym xsym : ℝ) (hu : 0 < u) (hg : 0 < g) (hk : 0 < k) (hw : 0 < w)
    (eLsym : Lsym = 1 / (w / u + k / g)) (exsym : xsym = k * u / (w * g)) :
    1 - u / w * (1 - xsym) / Lsym = xsym ^ 2 := by
  subst exsym eLsym
  field_simp
  ring

/-- The corrected desorption-regime approximation (g/k)(1 − 1/xsym) falls short of the tail length by the fraction 1/xsym² of that length. -/
theorem desorption_regime_approximation_relative_error (u g k w Lsym xsym : ℝ) (hu : 0 < u) (hg : 0 < g) (hk : 0 < k) (hw : 0 < w)
    (eLsym : Lsym = 1 / (w / u + k / g)) (exsym : xsym = k * u / (w * g)) :
    1 - g / k * (1 - 1 / xsym) / Lsym = 1 / xsym ^ 2 := by
  subst exsym eLsym
  field_simp
  ring

/-- The derivative of the tail length, in units of the layer thickness, with respect to the burial fraction q is −1/w² at q = 0. Here w > 0 is the growth time of one layer divided by the mean desorption time. -/
theorem scaled_tail_length_slope_at_zero_burial_fraction (w : ℝ) (hw : 0 < w) (hne : w - log (1 - 0) ≠ 0) :
    deriv (fun q ↦ 1 / (w - log (1 - q))) 0 = (-1) / w ^ 2 := by
  have hder : HasDerivAt (fun q ↦ 1 / (w - log (1 - q))) _ 0 :=
    (hasDerivAt_const _ 1).fun_div ((((hasDerivAt_id' _).const_sub 1).log (by positivity)).const_sub w) (by positivity)
  rw [hder.deriv]
  norm_num

/-- The local scaling exponent of the tail length with growth rate, g times the derivative of the logarithm of the tail length with respect to g at fixed u, k and w, equals xsym/(1 + xsym). -/
theorem tail_length_scaling_exponent_in_growth_rate (u g k w xsym : ℝ) (hu : 0 < u) (hg : 0 < g) (hk : 0 < k) (hw : 0 < w)
    (exsym : xsym = k * u / (w * g)) :
    g * deriv (fun g ↦ log (1 / (w / u + k / g))) g = xsym / (1 + xsym) := by
  subst exsym
  have hder : HasDerivAt (fun g ↦ log (1 / (w / u + k / g))) _ g :=
    ((hasDerivAt_const _ 1).fun_div (((hasDerivAt_const _ k).fun_div (hasDerivAt_id' _) (by positivity)).const_add (w / u)) (by positivity)).log (by positivity)
  rw [hder.deriv]
  field_simp
  ring

end LengthOfTheArsenicDopingTail
